import Mathlib

/-!
# Half-cycle heats in atomic layer deposition of zinc oxide

ZnO grows by atomic layer deposition (ZnEt₂ + H₂O → ZnO + 2EtH; ideal gases, fixed temperature). Amounts and heats are per area; released heat counts positive. hD, hW, hE, hF are molar enthalpies of diethylzinc, water, ethane and film; dHr is the reaction enthalpy.

A steady cycle restores the surface and deposits Gs moles. Half-cycle A (diethylzinc) releases heat QAs and x·Gs ethane; B (water) releases QBs and (2−x)·Gs ethane. H0, H1 are the solid's enthalpies before and after A. ND, NW are diethylzinc and water consumed, NE ethane released.

Balances give heat −dHr·Δn(Zn)−ΔΦ, with the solid's excess enthalpy Φ assumed linear in surface ethyl and hydrogen: ΔΦ = (ql+qw/2)·Δn(Et)−qw·Δn(H)/2. qds, qw, ql are molar heats of binding intact diethylzinc, binding water, and forming ethane from surface groups.

A linear sensor has heat capacity Cs and thermal conductance Ks; t is time.
-/

open Real

namespace HalfCycleHeatsInAtomicLayer

/-- Given the energy balances of the two half-cycles of a steady cycle, their heats add to −Gs·dHr, where dHr = hF + 2·hE − hD − hW. The sum contains neither the ethane split x nor the enthalpies H0 and H1. -/
theorem half_cycle_heats_sum_to_reaction_heat (hD hW hE hF H0 H1 Gs x QAs QBs dHr : ℝ) (hGs : 0 < Gs) (hx : 0 < x)
    (eQAs : QAs = Gs * (hD - x * hE) - (H1 - H0))
    (eQBs : QBs = Gs * (hW - (2 - x) * hE) - (H0 + Gs * hF - H1))
    (edHr : dHr = hF + 2 * hE - hD - hW) :
    QAs + QBs = (-Gs) * dHr := by
  subst edHr eQBs eQAs
  ring

/-- In the linear surface model, with zinc uptake ND, ethyl change 2·ND − NE and hydrogen change 2·NW − NE, the heat −ND·dHr − ΔΦ equals qds·ND + qw·NW + ql·NE, where qds = −dHr − qw − 2·ql. -/
theorem heat_as_sum_of_gas_contributions (hD hW hE hF ql qw ND NW NE dHr qds : ℝ) (hND : 0 < ND) (hNW : 0 < NW) (hNE : 0 < NE)
    (edHr : dHr = hF + 2 * hE - hD - hW) (eqds : qds = (-dHr) - qw - 2 * ql) :
    (-ND) * dHr - ((ql + qw / 2) * (2 * ND - NE) - qw * (2 * NW - NE) / 2) = qds * ND + qw * NW + ql * NE := by
  subst eqds edHr
  ring

/-- In the linear surface model, the heat of half-cycle A, with zinc uptake Gs, ethyl change (2 − x)·Gs and hydrogen change −x·Gs, equals Gs·(qds + x·ql), where qds = −dHr − qw − 2·ql. -/
theorem diethylzinc_half_cycle_heat (hD hW hE hF Gs ql qw x dHr qds : ℝ) (hGs : 0 < Gs) (hx : 0 < x)
    (edHr : dHr = hF + 2 * hE - hD - hW) (eqds : qds = (-dHr) - qw - 2 * ql) :
    (-Gs) * dHr - ((ql + qw / 2) * ((2 - x) * Gs) - qw * ((-x) * Gs) / 2) = Gs * (qds + x * ql) := by
  subst eqds edHr
  ring

/-- In the linear surface model, the heat of half-cycle B, with no zinc uptake, ethyl change −(2 − x)·Gs and hydrogen change x·Gs, equals Gs·(qw + (2 − x)·ql). -/
theorem water_half_cycle_heat (Gs ql qw x : ℝ) (hGs : 0 < Gs) (hx : 0 < x) :
    -((ql + qw / 2) * ((-(2 - x)) * Gs) - qw * (x * Gs) / 2) = Gs * (qw + (2 - x) * ql) := by
  ring

/-- In the linear surface model, the derivative of the heat of half-cycle A with respect to the ethane split x is Gs·ql, with Gs, ql, qw and the molar enthalpies held fixed. -/
theorem diethylzinc_half_cycle_heat_slope_in_split (hD hW hE hF Gs ql qw x : ℝ) (hGs : 0 < Gs) (hx : 0 < x) :
    deriv (fun x ↦ (-Gs) * (hF + 2 * hE - hD - hW) - ((ql + qw / 2) * ((2 - x) * Gs) - qw * ((-x) * Gs) / 2)) x = Gs * ql := by
  have hder : HasDerivAt (fun x ↦ (-Gs) * (hF + 2 * hE - hD - hW) - ((ql + qw / 2) * ((2 - x) * Gs) - qw * ((-x) * Gs) / 2)) _ x :=
    (((((hasDerivAt_id' _).const_sub 2).mul_const Gs).const_mul (ql + qw / 2)).fun_sub ((((hasDerivAt_id' _).fun_neg.mul_const Gs).const_mul qw).div_const 2)).const_sub ((-Gs) * (hF + 2 * hE - hD - hW))
  rw [hder.deriv]
  ring

/-- For t > 0, the decay θ(t) = exp(−Ks·t/Cs) satisfies Cs·dθ/dt = −Ks·θ, the equation for the sensor's temperature excess θ when no heat is supplied. -/
theorem exponential_decay_solves_unheated_sensor_equation (t Cs Ks : ℝ) (ht : 0 < t) (hCs : 0 < Cs) (hKs : 0 < Ks) :
    Cs * deriv (fun t ↦ exp ((-Ks) * t / Cs)) t = (-Ks) * exp ((-Ks) * t / Cs) := by
  have hder : HasDerivAt (fun t ↦ exp ((-Ks) * t / Cs)) _ t :=
    (((hasDerivAt_id' _).const_mul (-Ks)).div_const Cs).exp
  rw [hder.deriv]
  field_simp

end HalfCycleHeatsInAtomicLayer
